import Mathlib

/-!
# Pressure exponents in the thermal oxidation of silicon

A planar oxide film of thickness x grows from bare silicon at constant temperature and oxidant pressure p. Oxidant diffuses through the film with diffusivity Dc and the same flux at every depth. Its concentration is Cs at the outer surface, in equilibrium with the gas, and Ci at the oxide–silicon interface, where it is consumed at the rate kc·Ci per area. Each unit volume of new oxide takes up Nc oxidant molecules.

Between runs, Cs ∝ p and kc ∝ p^(n−1), while Dc and Nc do not depend on p. The linear growth coefficient kc·Cs/Nc thus varies as p^n. The length Ac is 2·Dc/kc. With t the growth time to thickness x and v the growth rate at x, the time exponent −∂ln t/∂ln p at fixed x is (x + n·Ac)/(x + Ac), and the rate exponent ∂ln v/∂ln p at fixed x is (2x + n·Ac)/(2x + Ac).
-/

open Real

namespace PressureExponentsInTheThermalOxidation

/-- With the interface concentration Ci = Cs/(1 + kc·x/Dc), the diffusion flux through the oxide equals the rate of oxidant consumption per area at the interface. -/
theorem diffusion_flux_eq_interface_consumption (x Dc kc Cs Ci : ℝ) (hx : 0 < x) (hDc : 0 < Dc) (hkc : 0 < kc) (hCs : 0 < Cs)
    (eCi : Ci = Cs / (1 + kc * x / Dc)) :
    Dc * (Cs - Ci) / x = kc * Ci := by
  subst eCi
  field_simp
  ring

/-- For the same interface concentration, the growth rate kc·Ci/Nc equals B/(2x + A), with B = 2·Dc·Cs/Nc and A = 2·Dc/kc. -/
theorem growth_rate_eq_linear_parabolic_form (x Dc kc Cs Nc Ci : ℝ) (hx : 0 < x) (hDc : 0 < Dc) (hkc : 0 < kc) (hCs : 0 < Cs)
    (hNc : 0 < Nc) (eCi : Ci = Cs / (1 + kc * x / Dc)) :
    kc * Ci / Nc = 2 * Dc * Cs / Nc / (2 * x + 2 * Dc / kc) := by
  subst eCi
  field_simp
  ring

/-- At the same thickness x, the rate exponent minus the time exponent equals (1 − n)·Ac·x/((x + Ac)(2x + Ac)). -/
theorem rate_exponent_sub_time_exponent (x n Ac : ℝ) (hx : 0 < x) (hn : 0 < n) (hAc : 0 < Ac) :
    (2 * x + n * Ac) / (2 * x + Ac) - (x + n * Ac) / (x + Ac) = (1 - n) * Ac * x / ((x + Ac) * (2 * x + Ac)) := by
  field_simp
  ring

/-- The derivative of the time exponent with respect to the thickness x, at fixed n and Ac, is (1 − n)·Ac/(x + Ac)². -/
theorem deriv_time_exponent_wrt_thickness (x n Ac : ℝ) (hx : 0 < x) (hn : 0 < n) (hAc : 0 < Ac) :
    deriv (fun x ↦ (x + n * Ac) / (x + Ac)) x = (1 - n) * Ac / (x + Ac) ^ 2 := by
  have hder : HasDerivAt (fun x ↦ (x + n * Ac) / (x + Ac)) _ x :=
    ((hasDerivAt_id' _).add_const (n * Ac)).fun_div ((hasDerivAt_id' _).add_const Ac) (by positivity)
  rw [hder.deriv]
  ring

end PressureExponentsInTheThermalOxidation
